import Mathlib

/-!
# Level energies of uniformly coupled antiferromagnetic sublattices and a model Fe₄ star

Two sublattices with total spins T_A and T_B are coupled uniformly and antiferromagnetically: H = J T_A·T_B, J > 0. With sublattice spin quantum numbers a and b and total spin S, the energy is (J/2)[S(S+1) − a(a+1) − b(b+1)], lowest at S = |a−b|. Energies in the theorems are in units of J. In adjacent_total_spin_level_spacing, a instead denotes the total spin S.

The last two theorems concern a model Fe₄ star: a central spin 5/2 coupled by J to three outer spins 5/2, which interact through J′(s₁·s₂+s₂·s₃+s₃·s₁). There a is the combined outer spin and x = J′/J, taken positive. Up to a common constant, the lowest energy at fixed a, in units of J, is x·a(a+1)/2 − (5/2)(a+1) for a ≥ 5/2 and x·a(a+1)/2 − (7/2)a for a ≤ 5/2.
-/

open Real

namespace LevelEnergiesOfUniformlyCoupledAntiferromagnetic

/-- For uniformly coupled sublattice spins a and b, with a the larger, the level of total spin S = a − b has energy −b(a+1) in units of J. -/
theorem energy_at_total_spin_a_minus_b (a b : ℝ) (ha : 0 < a) (hb : 0 < b) :
    ((a - b) * (a - b + 1) - a * (a + 1) - b * (b + 1)) / 2 = (-b) * (a + 1) := by
  ring

/-- At fixed sublattice spins, the level of total spin a + 1 lies above the level of total spin a by a + 1 in units of J. -/
theorem adjacent_total_spin_level_spacing (a : ℝ) (ha : 0 < a) :
    ((a + 1) * (a + 2) - a * (a + 1)) / 2 = a + 1 := by
  ring

/-- With the star's energy expression for outer spin at least 5/2, lowering the outer spin from a to a − 1 changes the energy by 5/2 − a·x in units of J. This is the step for a ≥ 7/2. -/
theorem star_cost_of_lowering_large_outer_spin (a x : ℝ) (ha : 0 < a) (hx : 0 < x) :
    (-(5 / 2)) * a + x * (a - 1) * a / 2 - ((-(5 / 2)) * (a + 1) + x * a * (a + 1) / 2) = 5 / 2 - a * x := by
  ring

/-- With the star's energy expression for outer spin at most 5/2, lowering the outer spin from a to a − 1 changes the energy by 7/2 − a·x in units of J. This is the step for a = 5/2 or 3/2. -/
theorem star_cost_of_lowering_small_outer_spin (a x : ℝ) (ha : 0 < a) (hx : 0 < x) :
    (-(7 / 2)) * (a - 1) + x * (a - 1) * a / 2 - ((-(7 / 2)) * a + x * a * (a + 1) / 2) = 7 / 2 - a * x := by
  ring

end LevelEnergiesOfUniformlyCoupledAntiferromagnetic
